import Mathlib

/-!
# Energy drift of Na₉⁺ under a shared local potential: force constants and their sensitivity

After a dipole boost, the energy of Na₉⁺ changes when all orbitals share one local KLI potential for a self-interaction-corrected functional. The mirror-symmetric s and p shell densities are assumed to move rigidly. To first order in their relative displacement ξ (s minus p), dE/dt = −ξ(κ_s w_s + κ_p w_p), with shell velocities w_s, w_p and force constants κ_s, κ_p.

For readings 1 and 2, Z1, Z2 are ξ; A1, A2 are w_s; B1, B2 are w_p. In the first theorem R1, R2 stand for κ_s, κ_p. In the other two, R1, R2 are the recorded rates dE/dt, and k2s, k2p are κ_s, κ_p solved from both readings, with nonzero determinant dt2 = Z1·Z2·(A1·B2 − B1·A2). The weight of R1 in k2s is −Z2·B2/dt2. The variables A1, A2, B1, B2, Z1, Z2, R1, R2 are taken positive.
-/

open Real

namespace EnergyDriftOfNaUnderA

/-- With R1 = κ_s and R2 = κ_p, and all quantities positive, the rate −ξ(κ_s w_s + κ_p w_p) equals −κ_s ξ (w_s − w_p) − (κ_s + κ_p) ξ w_p. -/
theorem energy_rate_splits_into_relative_motion_and_net_force_terms (A1 B1 Z1 R1 R2 : ℝ) (hA1 : 0 < A1) (hB1 : 0 < B1) (hZ1 : 0 < Z1) (hR1 : 0 < R1)
    (hR2 : 0 < R2) :
    (-Z1) * (R1 * A1 + R2 * B1) = (-R1) * Z1 * (A1 - B1) - (R1 + R2) * Z1 * B1 := by
  ring

/-- For κ_s solved from two readings with positive values, its derivative with respect to the first relative displacement Z1 is the weight −Z2·B2/dt2 times κ_s w_s + κ_p w_p at the first reading. -/
theorem kappa_s_derivative_wrt_first_displacement (A1 A2 B1 B2 Z1 Z2 R1 R2 dt2 k2p k2s : ℝ) (hA1 : 0 < A1) (hA2 : 0 < A2) (hB1 : 0 < B1)
    (hB2 : 0 < B2) (hZ1 : 0 < Z1) (hZ2 : 0 < Z2) (hR1 : 0 < R1) (hR2 : 0 < R2)
    (hne : dt2 ≠ 0) (hne1 : Z1 * Z2 * (A1 * B2 - B1 * A2) ≠ 0)
    (edt2 : dt2 = Z1 * Z2 * (A1 * B2 - B1 * A2))
    (ek2p : k2p = ((-Z1) * A1 * R2 + Z2 * A2 * R1) / dt2)
    (ek2s : k2s = ((-Z2) * B2 * R1 + Z1 * B1 * R2) / dt2) :
    deriv (fun Z1 ↦ ((-Z2) * B2 * R1 + Z1 * B1 * R2) / (Z1 * Z2 * (A1 * B2 - B1 * A2))) Z1 = (-Z2) * B2 / dt2 * (k2s * A1 + k2p * B1) := by
  subst ek2s ek2p edt2
  have hder : HasDerivAt (fun Z1 ↦ ((-Z2) * B2 * R1 + Z1 * B1 * R2) / (Z1 * Z2 * (A1 * B2 - B1 * A2))) _ Z1 :=
    ((((hasDerivAt_id' _).mul_const B1).mul_const R2).const_add ((-Z2) * B2 * R1)).fun_div (((hasDerivAt_id' _).mul_const Z2).mul_const (A1 * B2 - B1 * A2)) hne1
  rw [hder.deriv]
  grind

/-- For κ_s solved from two readings with positive values, its derivative with respect to the first s-shell velocity A1 is the weight −Z2·B2/dt2 times the first relative displacement Z1 times κ_s. -/
theorem kappa_s_derivative_wrt_first_s_shell_velocity (A1 A2 B1 B2 Z1 Z2 R1 R2 dt2 k2s : ℝ) (hA1 : 0 < A1) (hA2 : 0 < A2) (hB1 : 0 < B1)
    (hB2 : 0 < B2) (hZ1 : 0 < Z1) (hZ2 : 0 < Z2) (hR1 : 0 < R1) (hR2 : 0 < R2)
    (hne : dt2 ≠ 0) (hne1 : Z1 * Z2 * (A1 * B2 - B1 * A2) ≠ 0)
    (edt2 : dt2 = Z1 * Z2 * (A1 * B2 - B1 * A2))
    (ek2s : k2s = ((-Z2) * B2 * R1 + Z1 * B1 * R2) / dt2) :
    deriv (fun A1 ↦ ((-Z2) * B2 * R1 + Z1 * B1 * R2) / (Z1 * Z2 * (A1 * B2 - B1 * A2))) A1 = (-Z2) * B2 / dt2 * Z1 * k2s := by
  subst ek2s edt2
  have hder : HasDerivAt (fun A1 ↦ ((-Z2) * B2 * R1 + Z1 * B1 * R2) / (Z1 * Z2 * (A1 * B2 - B1 * A2))) _ A1 :=
    (hasDerivAt_const _ ((-Z2) * B2 * R1 + Z1 * B1 * R2)).fun_div ((((hasDerivAt_id' _).mul_const B2).sub_const (B1 * A2)).const_mul (Z1 * Z2)) hne1
  rw [hder.deriv]
  field_simp
  ring

end EnergyDriftOfNaUnderA
